import Mathlib

/-!
# Splitting of the m = ±3 levels of a methyl rotor with a low barrier

A methyl top (moment of inertia Ial) turns by an angle γ against a rigid frame (moment Ifr, angular velocity wz) about their common axis; ħ=1. With gd=dγ/dt and axial kinetic energy Tk, pg=∂Tk/∂gd and Pg=∂Tk/∂wz are the angular momenta of top and molecule. Fs, also written F, is (1/Ial+1/Ifr)/2; rs=Ial/(Ial+Ifr); x=rs·K, where K is the quantum number of Pg.

Free-rotor levels lie at F(m²−2xm); ep3 and em3 are those of m=+3 and m=−3. The weak barrier −(V3/2)cos3γ−(V6/2)cos6γ couples levels differing in m by 3 and 6 through −V3/4 and −V6/4. Second-order perturbation theory is taken as given. It makes the diagonal separation of the pair m=±3 equal to 12Fx(1+λ), where

λ = −((V3/4)²/F²)[1/(81−36x²) − 1/(729−36x²)] + (V6/4)²/[72F²(36−x²)].

The variables Ial, Ifr, wz, gd, F, V3, V6 and x are assumed positive unless set to zero.
-/

open Real

namespace SplittingOfTheMLevelsOf

/-- The internal-rotation constant Fs times the top's share rs of the axial moment of inertia equals the frame's rotational constant 1/(2·Ifr). -/
theorem rotor_constant_times_inertia_ratio (Ial Ifr Fs rs : ℝ) (hIal : 0 < Ial) (hIfr : 0 < Ifr)
    (eFs : Fs = (1 / Ial + 1 / Ifr) / 2) (ers : rs = Ial / (Ial + Ifr)) :
    Fs * rs = 1 / (2 * Ifr) := by
  subst ers eFs
  field_simp
  ring

/-- Written in the angular momenta pg and Pg, the kinetic energy of rotation about the axis is Fs·pg² − 2·Fs·rs·pg·Pg + Fs·rs·Pg². The middle term is the Coriolis coupling. -/
theorem axial_kinetic_energy_in_terms_of_momenta (Ial Ifr wz gd Fs Pg Tk pg rs : ℝ) (hIal : 0 < Ial) (hIfr : 0 < Ifr) (hwz : 0 < wz)
    (hgd : 0 < gd) (eFs : Fs = (1 / Ial + 1 / Ifr) / 2)
    (ePg : Pg = deriv (fun wz ↦ Ifr * wz ^ 2 / 2 + Ial * (wz + gd) ^ 2 / 2) wz)
    (eTk : Tk = Ifr * wz ^ 2 / 2 + Ial * (wz + gd) ^ 2 / 2)
    (epg : pg = deriv (fun gd ↦ Ifr * wz ^ 2 / 2 + Ial * (wz + gd) ^ 2 / 2) gd)
    (ers : rs = Ial / (Ial + Ifr)) :
    Fs * pg ^ 2 - 2 * Fs * rs * pg * Pg + Fs * rs * Pg ^ 2 = Tk := by
  subst ers epg eTk ePg eFs
  have hder1 : HasDerivAt (fun gd ↦ Ifr * wz ^ 2 / 2 + Ial * (wz + gd) ^ 2 / 2) _ gd :=
    (((((hasDerivAt_id' _).const_add wz).fun_pow 2).const_mul Ial).div_const 2).const_add (Ifr * wz ^ 2 / 2)
  have hder2 : HasDerivAt (fun wz ↦ Ifr * wz ^ 2 / 2 + Ial * (wz + gd) ^ 2 / 2) _ wz :=
    ((((hasDerivAt_id' _).fun_pow 2).const_mul Ifr).div_const 2).fun_add (((((hasDerivAt_id' _).add_const gd).fun_pow 2).const_mul Ial).div_const 2)
  rw [hder1.deriv, hder2.deriv]
  field_simp
  ring

/-- For a threefold barrier at K = 0, the second-order contributions to the even level cos 3γ, upward from m = 0 and downward from cos 6γ, sum to 5·V3²/(432F). -/
theorem threefold_even_level_second_order_shift (F V3 : ℝ) (hF : 0 < F) (hV3 : 0 < V3) :
    2 * (V3 / 4) ^ 2 / (9 * F) - (V3 / 4) ^ 2 / (27 * F) = 5 * V3 ^ 2 / (432 * F) := by
  ring

/-- For a threefold barrier at K = 0, the even level's second-order shift 5·V3²/(432F) exceeds the odd level's shift −(V3/4)²/(27F) by V3²/(72F). -/
theorem threefold_second_order_splitting (F V3 : ℝ) (hF : 0 < F) (hV3 : 0 < V3) :
    5 * V3 ^ 2 / (432 * F) + (V3 / 4) ^ 2 / (27 * F) = V3 ^ 2 / (72 * F) := by
  ring

/-- The second-order coupling of m = +3 to m = −3 through m = 0 equals V3²/[16F(9 − 4x²)], provided the denominators are nonzero. -/
theorem threefold_coupling_through_m_zero (F V3 x em3 ep3 : ℝ) (hF : 0 < F) (hV3 : 0 < V3) (hx : 0 < x) (hne : ep3 ≠ 0)
    (hne1 : 16 * F * (9 - 4 * x ^ 2) ≠ 0) (eem3 : em3 = F * (9 + 6 * x))
    (eep3 : ep3 = F * (9 - 6 * x)) :
    (V3 / 4) ^ 2 / 2 * (1 / ep3 + 1 / em3) = V3 ^ 2 / (16 * F * (9 - 4 * x ^ 2)) := by
  subst eep3 eem3
  grind

/-- For a pure sixfold barrier, the correction 12Fxλ to the diagonal separation, divided by V6²/(96Fx), equals x²/(36 − x²), provided the denominators are nonzero. The divisor is the expression for the barrier's part of the splitting under strong Coriolis coupling. -/
theorem sixfold_diagonal_correction_relative_to_quenched_splitting (F V6 x : ℝ) (hF : 0 < F) (hV6 : 0 < V6) (hx : 0 < x) (hne : 81 - 36 * x ^ 2 ≠ 0)
    (hne1 : 729 - 36 * x ^ 2 ≠ 0) (hne2 : 72 * F ^ 2 * (36 - x ^ 2) ≠ 0)
    (hne3 : 36 - x ^ 2 ≠ 0) :
    12 * F * x * ((-(0 ^ 2 / F ^ 2)) * (1 / (81 - 36 * x ^ 2) - 1 / (729 - 36 * x ^ 2)) + (V6 / 4) ^ 2 / (72 * F ^ 2 * (36 - x ^ 2))) / (V6 ^ 2 / (96 * F * x)) = x ^ 2 / (36 - x ^ 2) := by
  field_simp
  ring

/-- For a pure threefold barrier, the expression λ evaluated at x = 0 equals −½(V3/(27F))². -/
theorem threefold_lambda_at_x_zero (F V3 : ℝ) (hF : 0 < F) (hV3 : 0 < V3) (hne : 81 - 36 * 0 ^ 2 ≠ 0)
    (hne1 : 729 - 36 * 0 ^ 2 ≠ 0) (hne2 : 72 * F ^ 2 * (36 - 0 ^ 2) ≠ 0) :
    (-((V3 / 4) ^ 2 / F ^ 2)) * (1 / (81 - 36 * 0 ^ 2) - 1 / (729 - 36 * 0 ^ 2)) + 0 ^ 2 / (72 * F ^ 2 * (36 - 0 ^ 2)) = (-(1 / 2)) * (V3 / (27 * F)) ^ 2 := by
  ring

/-- With λ taken as −½(V3/(27F))², the magnitude of the correction 12Fxλ equals (16/27)·x times the second-order K = 0 splitting V3²/(72F). -/
theorem threefold_diagonal_correction_magnitude (F V3 x : ℝ) (hF : 0 < F) (hV3 : 0 < V3) (hx : 0 < x) :
    12 * F * x * (1 / 2) * (V3 / (27 * F)) ^ 2 = 16 / 27 * x * V3 ^ 2 / (72 * F) := by
  field_simp
  ring

end SplittingOfTheMLevelsOf
